import Mathlib

/-!
# Saddle coordinates and the centrifugal barrier of a CH₄⁺ model

Classical motion near a barrier top is described by a linear saddle with energy ħλxy, where λ > 0 is the instability rate and x, y are dimensionless canonical coordinates. These are written x = (rho + eta)/√2 and y = (eta − rho)/√2, where rho is the scaled displacement from the barrier top and eta is the scaled momentum.

The barrier considered is the outer one in a model of an isolated CH₄⁺ ion. An H atom moves at distance r from a CH₃⁺ core, whose rotation is neglected. The reduced mass is ms, the conserved orbital angular momentum is L, and the interaction is the isotropic attraction −Cs/r⁴ with Cs > 0. The radial potential is V(r) = L²/(2·ms·r²) − Cs/r⁴, and its barrier top lies at r* = 2√(Cs·ms)/L. The theorems are two algebraic steps in this description.
-/

open Real

namespace SaddleCoordinatesAndTheCentrifugalBarrier

/-- For positive scaled displacement rho and scaled momentum eta, (eta² − rho²)/2 equals the product of the saddle coordinates x = (rho + eta)/√2 and y = (eta − rho)/√2. -/
theorem saddle_product_in_displacement_and_momentum (rho eta : ℝ) (hrho : 0 < rho) (heta : 0 < eta) :
    (eta ^ 2 - rho ^ 2) / 2 = (rho + eta) / √2 * (eta - rho) / √2 := by
  field_simp
  rw [Real.sq_sqrt (by positivity)]
  ring

/-- For positive L, ms and Cs, the radial potential L²/(2·ms·r²) − Cs/r⁴ evaluated at r* = 2√(Cs·ms)/L equals Cs/r*⁴. -/
theorem radial_potential_at_barrier_radius (L ms Cs : ℝ) (hL : 0 < L) (hms : 0 < ms) (hCs : 0 < Cs) :
    L ^ 2 / (2 * ms * (2 * √(Cs * ms) / L) ^ 2) - Cs / (2 * √(Cs * ms) / L) ^ 4 = Cs / (2 * √(Cs * ms) / L) ^ 4 := by
  field_simp
  rw [Real.sq_sqrt (by positivity)]
  ring

end SaddleCoordinatesAndTheCentrifugalBarrier
